import Mathlib

/-!
# Electrostatic energy and pressure of ionic crystals built from fcc sublattices

Point ions occupy four fcc sublattices A, B, C, D, shifted in steps of a quarter of the cube's body diagonal. Their charges qA, qB, qC, qD, in units of e, sum to zero. They are split into a CsCl pattern of amplitude cs and two NaCl patterns, cm on A and C and cn on B and D. KC and KN are the Madelung constants of CsCl and NaCl with charges ±1, each referred to its own cube edge. The site potentials fA, fB, fC, fD, in units of e/(4πε₀a) with cube edge a, are premises.

For the pressure, L is the cube edge of a crystal with four formula units per cube, and K = Me²/(4πε₀), where M is its Madelung constant referred to L. The electrostatic energy per formula unit is −K/L and the volume L³/4.
-/

open Real

namespace ElectrostaticEnergyAndPressureOfIonic

/-- With the given site potentials and a neutral cell, half the sum of charge times potential equals −[(qA + qC)² KC + ((qA − qC)² + (qB − qD)²) KN/4]. This is the electrostatic energy of one ion from each sublattice, in units of e²/(4πε₀a). -/
theorem lattice_energy_eq_cscl_and_nacl_parts (qA qB qC KC KN cm cs fA qD cn fB fC fD : ℝ) (ecm : cm = (qA - qC) / 2)
    (ecs : cs = (qA + qC) / 2) (efA : fA = (-2) * cs * KC - cm * KN)
    (eqD : qD = -(qA + qB + qC)) (ecn : cn = (qB - qD) / 2)
    (efB : fB = 2 * cs * KC - cn * KN) (efC : fC = (-2) * cs * KC + cm * KN)
    (efD : fD = 2 * cs * KC + cn * KN) :
    (qA * fA + qB * fB + qC * fC + qD * fD) / 2 = -((qA + qC) ^ 2 * KC + ((qA - qC) ^ 2 + (qB - qD) ^ 2) * KN / 4) := by
  subst efD efC efB ecn eqD efA ecs ecm
  ring

/-- The electrostatic pressure, written as minus the derivative of the energy −K/L with respect to L divided by that of the volume L³/4, equals −4K/(3L⁴). -/
theorem electrostatic_pressure_from_cube_edge_derivatives (L K : ℝ) (hL : 0 < L) (hK : 0 < K) (hne : deriv (fun L ↦ L ^ 3 / 4) L ≠ 0) :
    (-deriv (fun L ↦ (-K) / L) L) / deriv (fun L ↦ L ^ 3 / 4) L = (-4) * K / (3 * L ^ 4) := by
  have hder1 : HasDerivAt (fun L ↦ (-K) / L) _ L :=
    (hasDerivAt_const _ (-K)).fun_div (hasDerivAt_id' _) (by positivity)
  have hder2 : HasDerivAt (fun L ↦ L ^ 3 / 4) _ L :=
    ((hasDerivAt_id' _).fun_pow 3).div_const 4
  rw [hder1.deriv, hder2.deriv]
  ring

end ElectrostaticEnergyAndPressureOfIonic
